import Mathlib

/-!
# Two-phonon amplitudes in orbit–lattice Raman relaxation

In Raman relaxation a centre in a crystal passes between degenerate states i and f by absorbing one phonon and emitting another of equal energy En. The coupling is linear in the strain and treated to second order; absorption acts through the operator V_a, emission through V_b. An intermediate level with projector P lies at energy Ds above i and f. The matrix elements Xs = ⟨f|V_b P V_a|i⟩ and Ys = ⟨f|V_a P V_b|i⟩ belong to absorption first and emission first.

In a cubic three-state model, i and f form a vibronic doublet with internal strain coupling gs, and hs is its strain coupling to a totally symmetric singlet at Ds. The squared amplitude, summed over pairs of strain components, is taken as given:

F = 2·hs⁴·Ds²/(Ds² − En²)² + 2·(2·gs²/En + hs²·En/(Ds² − En²))².

All variables in the theorems are positive reals.
-/

open Real

namespace TwoPhononAmplitudesInOrbitLattice

/-- For En ≠ Ds, the two time orderings Xs/(En − Ds) − Ys/(En + Ds) combine over the denominator En² − Ds². In the numerator the symmetric part Xs + Ys is multiplied by the level energy Ds, and the antisymmetric part Xs − Ys by the phonon energy En. -/
theorem time_orderings_over_common_denominator (En Ds Xs Ys : ℝ) (hEn : 0 < En) (hDs : 0 < Ds) (hXs : 0 < Xs) (hYs : 0 < Ys)
    (hne : En - Ds ≠ 0) (hne1 : En ^ 2 - Ds ^ 2 ≠ 0) :
    Xs / (En - Ds) - Ys / (En + Ds) = (Ds * (Xs + Ys) + En * (Xs - Ys)) / (En ^ 2 - Ds ^ 2) := by
  field_simp
  ring

/-- With the coupling hs to the singlet set to zero, the squared amplitude F reduces to 8·gs⁴/En², the value for the doublet alone. -/
theorem squared_amplitude_without_singlet_coupling (En Ds gs : ℝ) (hEn : 0 < En) (hDs : 0 < Ds) (hgs : 0 < gs)
    (hne : (Ds ^ 2 - En ^ 2) ^ 2 ≠ 0) (hne1 : Ds ^ 2 - En ^ 2 ≠ 0) :
    2 * 0 ^ 4 * Ds ^ 2 / (Ds ^ 2 - En ^ 2) ^ 2 + 2 * (2 * gs ^ 2 / En + 0 ^ 2 * En / (Ds ^ 2 - En ^ 2)) ^ 2 = 8 * gs ^ 4 / En ^ 2 := by
  ring

/-- With the coupling gs inside the doublet set to zero and En ≠ Ds, the squared amplitude F equals 2·hs⁴·(Ds² + En²)/(Ds² − En²)². -/
theorem squared_amplitude_without_coupling_inside_doublet (En Ds hs : ℝ) (hEn : 0 < En) (hDs : 0 < Ds) (hhs : 0 < hs)
    (hne : (Ds ^ 2 - En ^ 2) ^ 2 ≠ 0) (hne1 : Ds ^ 2 - En ^ 2 ≠ 0) :
    2 * hs ^ 4 * Ds ^ 2 / (Ds ^ 2 - En ^ 2) ^ 2 + 2 * (2 * 0 ^ 2 / En + hs ^ 2 * En / (Ds ^ 2 - En ^ 2)) ^ 2 = 2 * hs ^ 4 * (Ds ^ 2 + En ^ 2) / (Ds ^ 2 - En ^ 2) ^ 2 := by
  field_simp
  ring

/-- When the singlet is degenerate with the doublet (Ds = 0), the squared amplitude F equals 2·(2·gs² − hs²)²/En². -/
theorem squared_amplitude_for_threefold_level (En gs hs : ℝ) (hEn : 0 < En) (hgs : 0 < gs) (hhs : 0 < hs)
    (hne : (0 ^ 2 - En ^ 2) ^ 2 ≠ 0) (hne1 : 0 ^ 2 - En ^ 2 ≠ 0) :
    2 * hs ^ 4 * 0 ^ 2 / (0 ^ 2 - En ^ 2) ^ 2 + 2 * (2 * gs ^ 2 / En + hs ^ 2 * En / (0 ^ 2 - En ^ 2)) ^ 2 = 2 * (2 * gs ^ 2 - hs ^ 2) ^ 2 / En ^ 2 := by
  field_simp
  ring

end TwoPhononAmplitudesInOrbitLattice
